import Mathlib

/-!
# Rim-curvature corrections to the timing walk of a single-photon avalanche diode

In a single-photon avalanche diode, a sharp front spreads from a seed at constant speed vs over a disc-shaped active region of radius Rs, with uniform, constant current density Js behind it. The current threshold is Is < π·Rs²·Js. For a seed on a straight edge, the front radius at threshold is x = √(2·Is/(π·Js)). For a seed on the curved rim, the conducting area at radius x falls short of the half-disc by x³/(3·Rs) to leading order. With u = x/Rs, the front radius at threshold becomes x·(1 + u/(3π) + 5u²/(18π²) + …). These expansions are taken as given. The terms u/(3π) and 5u²/(18π²), multiplied by x/vs, are the curvature corrections δt₁ and δt₂ to the timing walk, which is the threshold crossing time for an edge seed minus that for a central seed. All variables are positive.
-/

open Real

namespace RimCurvatureCorrectionsToTheTiming

/-- With 2·Is/(π·Js) substituted for x², the first curvature correction δt₁ = x²/(3π·Rs·vs) equals 2·Is/(3π²·Js·Rs·vs). -/
theorem first_correction_in_terms_of_threshold_current (Is Js Rs vs : ℝ) (hIs : 0 < Is) (hJs : 0 < Js) (hRs : 0 < Rs) (hvs : 0 < vs) :
    2 * Is / (π * Js) / (3 * π * Rs * vs) = 2 * Is / (3 * π ^ 2 * Js * Rs * vs) := by
  ring

/-- The second-order term 5u²/(18π²) of the relative front radius at threshold, divided by the first-order term u/(3π), equals 5u/(6π). This is the ratio δt₂/δt₁. -/
theorem ratio_of_second_to_first_correction (u : ℝ) (hu : 0 < u) :
    5 * u ^ 2 / (18 * π ^ 2) / (u / (3 * π)) = 5 * u / (6 * π) := by
  field_simp
  ring

/-- The leading missing area x³/(3·Rs), divided by the rate π·x·vs at which the half-disc's area grows, equals the first curvature correction δt₁ = x²/(3π·Rs·vs). -/
theorem missing_area_over_growth_rate_eq_first_correction (x Rs vs : ℝ) (hx : 0 < x) (hRs : 0 < Rs) (hvs : 0 < vs) :
    x ^ 3 / (3 * Rs) / (π * x * vs) = x ^ 2 / (3 * π * Rs * vs) := by
  field_simp

end RimCurvatureCorrectionsToTheTiming
